import Mathlib

/-!
# Growth of fluoride coverage on an aluminium-containing etch stop

A plasma etches a semiconductor stop layer in which a fraction p of the group-III atoms, placed at random, is aluminium. The layer holds n group-III atoms per volume, and its surface is divided into N equal sites per area. Open sites lose their atoms one by one at random moments, so that the open surface recedes at the mean rate r; there is no sideways etching. Each released aluminium atom remains on the surface as fluoride, and a site that holds fluoride is blocked permanently. Two cases are considered: the fluoride stays on the site it came from, or it lands on a site chosen at random from the whole surface, open or blocked. The time t is counted from the moment the layer is freshly exposed, with no site blocked, and T = N/(p n r) is the time constant of blocking.
-/

open Real

namespace GrowthOfFluorideCoverageOnAn

/-- For fluoride that stays on its own site, the blocked fraction 1 − exp(−p n r t/N) grows at a rate equal to p n r/N times the open fraction exp(−p n r t/N). -/
theorem coverage_rate_fluoride_on_own_site (p n r t N : ℝ) (hp : 0 < p) (hn : 0 < n) (hr : 0 < r) (ht : 0 < t) (hN : 0 < N) :
    deriv (fun t ↦ 1 - exp ((-p) * n * r * t / N)) t = p * n * r / N * exp ((-p) * n * r * t / N) := by
  have hder : HasDerivAt (fun t ↦ 1 - exp ((-p) * n * r * t / N)) _ t :=
    (((hasDerivAt_id' _).const_mul ((-p) * n * r)).div_const N).exp.const_sub 1
  rw [hder.deriv]
  ring

/-- For fluoride that lands on a random site, the blocked fraction t/(t + T) grows at a rate equal to the square of the open fraction divided by T. -/
theorem coverage_rate_fluoride_landing_anywhere (t T : ℝ) (ht : 0 < t) (hT : 0 < T) :
    deriv (fun t ↦ t / (t + T)) t = (1 - t / (t + T)) ^ 2 / T := by
  have hder : HasDerivAt (fun t ↦ t / (t + T)) _ t :=
    (hasDerivAt_id' _).fun_div ((hasDerivAt_id' _).add_const T) (by positivity)
  rw [hder.deriv]
  field_simp
  ring

end GrowthOfFluorideCoverageOnAn
